import Mathlib

/-!
# Electrocaloric effect in a Landau model: entropy and errors of scale

A dielectric film at temperature Ts, field Es and polarization Ps has the free energy density Cs·(Ts − Ts·ln Ts) + As·(Ts − Tz)·Ps²/2 + Bs·Ps⁴/4 − Es·Ps. Here Cs is the constant volumetric heat capacity at fixed polarization, As and Bs are Landau coefficients, and Tz is the temperature where the Ps² term vanishes.

For a reversible adiabatic step from zero field and polarization, Ts denotes the starting temperature, and Es and Ps the final values. With kS standing for As/(2·Cs) and alS for As·(Ts − Tz), the temperature rise is θ = Ts·(exp(kS·Ps²) − 1), and the equation of state reads Es = (alS + As·θ)·Ps + Bs·Ps³.

If recorded fields are lamS times, and recorded polarizations muS times, their true values, the fitted parameters become lamS·As/muS, lamS·alS/muS, lamS·Bs/muS³ and kS/muS². All variables in the theorems are positive.
-/

open Real

namespace ElectrocaloricEffectInALandauModel

/-- The entropy density, minus the temperature derivative of the free energy density at fixed polarization and field, equals Cs·ln Ts − As·Ps²/2. -/
theorem entropy_density_from_free_energy (Ts Tz As Bs Cs Ps Es : ℝ) (hTs : 0 < Ts) (hTz : 0 < Tz) (hAs : 0 < As) (hBs : 0 < Bs)
    (hCs : 0 < Cs) (hPs : 0 < Ps) (hEs : 0 < Es) :
    -deriv (fun Ts ↦ Cs * (Ts - Ts * log Ts) + As * (Ts - Tz) * Ps ^ 2 / 2 + Bs * Ps ^ 4 / 4 - Es * Ps) Ts = Cs * log Ts - As * Ps ^ 2 / 2 := by
  have hder : HasDerivAt (fun Ts ↦ Cs * (Ts - Ts * log Ts) + As * (Ts - Tz) * Ps ^ 2 / 2 + Bs * Ps ^ 4 / 4 - Es * Ps) _ Ts :=
    (((((hasDerivAt_id' _).fun_sub ((hasDerivAt_id' _).fun_mul ((hasDerivAt_id' _).log (by positivity)))).const_mul Cs).fun_add (((((hasDerivAt_id' _).sub_const Tz).const_mul As).mul_const (Ps ^ 2)).div_const 2)).add_const (Bs * Ps ^ 4 / 4)).sub_const (Es * Ps)
  rw [hder.deriv]
  field_simp
  ring

/-- The adiabatic temperature rise Ts·(exp(kS·Ps²) − 1) is unchanged when Ps is replaced by muS·Ps and kS by kS/muS². -/
theorem temperature_rise_invariant_under_polarization_rescaling (Ts Ps muS kS : ℝ) (hTs : 0 < Ts) (hPs : 0 < Ps) (hmuS : 0 < muS) (hkS : 0 < kS) :
    Ts * (exp (kS / muS ^ 2 * (muS * Ps) ^ 2) - 1) = Ts * (exp (kS * Ps ^ 2) - 1) := by
  field_simp

/-- When the field is multiplied by lamS, the polarization by muS, and the parameters are replaced by their rescaled values, the difference (alS + As·θ)·Ps + Bs·Ps³ − Es between the two sides of the equation of state after the adiabatic step is multiplied by lamS. -/
theorem adiabatic_field_equation_scales_by_field_factor (Ts As Bs Ps Es lamS muS kS alS : ℝ) (hTs : 0 < Ts) (hAs : 0 < As) (hBs : 0 < Bs)
    (hPs : 0 < Ps) (hEs : 0 < Es) (hlamS : 0 < lamS) (hmuS : 0 < muS) (hkS : 0 < kS)
    (halS : 0 < alS) :
    (lamS * alS / muS + lamS * As / muS * Ts * (exp (kS / muS ^ 2 * (muS * Ps) ^ 2) - 1)) * (muS * Ps) + lamS * Bs / muS ^ 3 * (muS * Ps) ^ 3 - lamS * Es = lamS * ((alS + As * Ts * (exp (kS * Ps ^ 2) - 1)) * Ps + Bs * Ps ^ 3 - Es) := by
  field_simp

end ElectrocaloricEffectInALandauModel
